import Mathlib

/-!
# Survival of empty centres in persistent photoconductivity

A light pulse at time zero releases electrons from localized centres, and recapture by these centres is the only loss of the excess conductivity. An empty centre with barrier energy En refills independently of the others at the rate w0·exp(−En/th). Here w0 is the constant attempt rate, common to all centres, and th is the thermal energy kT at constant temperature. The capture time a is the reciprocal of this rate, and t is the time since the pulse. A centre is still empty with probability exp(−t/a). The elapsed time in units of the capture time is u = t/a = w0·t·exp(−En/th). The dimensionless barrier z = En/th − ln(w0·t) is measured, in units of th, from the barrier whose capture time equals t. In terms of z, the survival probability is exp(−exp(−z)).
-/

open Real

namespace SurvivalOfEmptyCentresInPersistent

/-- For positive capture time a and positive time t, the survival probability exp(−t/a) has the time derivative −exp(−t/a)/a. -/
theorem survival_probability_time_derivative (a t : ℝ) (ha : 0 < a) (ht : 0 < t) :
    deriv (fun t ↦ exp ((-t) / a)) t = (-exp ((-t) / a)) / a := by
  have hder : HasDerivAt (fun t ↦ exp ((-t) / a)) _ t :=
    ((hasDerivAt_id' _).fun_neg.div_const a).exp
  rw [hder.deriv]
  ring

/-- For positive t, th, En and w0, the derivative of the scaled time u = w0·t·exp(−En/th) with respect to the barrier En is −u/th. -/
theorem scaled_time_derivative_with_respect_to_barrier (t th En w0 : ℝ) (ht : 0 < t) (hth : 0 < th) (hEn : 0 < En) (hw0 : 0 < w0) :
    deriv (fun En ↦ w0 * t * exp ((-En) / th)) En = (-w0) * t * exp ((-En) / th) / th := by
  have hder : HasDerivAt (fun En ↦ w0 * t * exp ((-En) / th)) _ En :=
    ((hasDerivAt_id' _).fun_neg.div_const th).exp.const_mul (w0 * t)
  rw [hder.deriv]
  ring

/-- The derivative of the survival probability exp(−exp(−z)) with respect to the dimensionless barrier z is exp(−z − exp(−z)). -/
theorem survival_probability_derivative_with_respect_to_scaled_barrier (z : ℝ) :
    deriv (fun z ↦ exp (-exp (-z))) z = exp ((-z) - exp (-z)) := by
  have hder : HasDerivAt (fun z ↦ exp (-exp (-z))) _ z :=
    (hasDerivAt_id' _).fun_neg.exp.fun_neg.exp
  rw [hder.deriv]
  simp only [Real.exp_add, Real.exp_sub, Real.exp_neg]
  field_simp

end SurvivalOfEmptyCentresInPersistent
